import Mathlib

/-!
# Worst-case overpolish from thickness and rate nonuniformity

A wafer is polished as a whole until the oxide above its nitride has cleared everywhere. A site has flat initial oxide thickness T(1+x) and constant blanket rate R(1+y), so it clears at time (T/R)(1+x)/(1+y). Every pair with |x| ≤ qa and |y| ≤ qb is admissible: qa and qb are the relative half-ranges of thickness and rate, taken positive and physically below 1. Overpolish depth is a site's blanket rate times the time it is polished after clearing. Times are in units of T/R, depths in units of T. On a wafer with matched profiles, x = qa·qu and y = qb·qu, where the coordinate qu runs from −1 at the center to +1 at the edge. In the first-order expansion alone, qu is instead a factor scaling both half-ranges. The theorems are algebra and calculus steps in this model.
-/

open Real

namespace WorstCaseOverpolishFromThicknessAnd

/-- The thick, slow site clears at (1 + qa)/(1 − qb), which is (qa + qb)/(1 − qb) after the nominal clearing time 1. -/
theorem thick_slow_site_delay_after_nominal (qa qb : ℝ) (hqa : 0 < qa) (hqb : 0 < qb) (hne : 1 - qb ≠ 0) :
    (1 + qa) / (1 - qb) - 1 = (qa + qb) / (1 - qb) := by
  field_simp
  ring

/-- The thin, fast site clears at (1 − qa)/(1 + qb), which is (qa + qb)/(1 + qb) before the nominal clearing time 1. -/
theorem thin_fast_site_lead_before_nominal (qa qb : ℝ) (hqa : 0 < qa) (hqb : 0 < qb) :
    1 - (1 - qa) / (1 + qb) = (qa + qb) / (1 + qb) := by
  field_simp
  ring

/-- The worst-case wait, the clearing time of the thick, slow site minus that of the thin, fast site, equals 2(qa + qb)/(1 − qb²). -/
theorem worst_case_wait_closed_form (qa qb : ℝ) (hqa : 0 < qa) (hqb : 0 < qb) (hne : 1 - qb ≠ 0) (hne1 : 1 - qb ^ 2 ≠ 0) :
    (1 + qa) / (1 - qb) - (1 - qa) / (1 + qb) = 2 * (qa + qb) / (1 - qb ^ 2) := by
  field_simp
  ring

/-- With both half-ranges scaled by qu, the derivative of the worst-case wait with respect to qu at qu = 0 is 2(qa + qb). -/
theorem worst_case_wait_first_order_coefficient (qa qb : ℝ) (hqa : 0 < qa) (hqb : 0 < qb) (hne : 1 - qb * 0 ≠ 0) (hne1 : 1 + qb * 0 ≠ 0) :
    deriv (fun qu ↦ (1 + qa * qu) / (1 - qb * qu) - (1 - qa * qu) / (1 + qb * qu)) 0 = 2 * (qa + qb) := by
  have hder : HasDerivAt (fun qu ↦ (1 + qa * qu) / (1 - qb * qu) - (1 - qa * qu) / (1 + qb * qu)) _ 0 :=
    ((((hasDerivAt_id' _).const_mul qa).const_add 1).fun_div (((hasDerivAt_id' _).const_mul qb).const_sub 1) (by positivity)).fun_sub ((((hasDerivAt_id' _).const_mul qa).const_sub 1).fun_div (((hasDerivAt_id' _).const_mul qb).const_add 1) (by positivity))
  rw [hder.deriv]
  ring

/-- The worst-case wait divided by the clearing time of the thin, fast site equals 2(qa + qb)/((1 − qa)(1 − qb)). -/
theorem worst_case_wait_relative_to_earliest_clearing (qa qb : ℝ) (hqa : 0 < qa) (hqb : 0 < qb) (hne : (1 - qa) / (1 + qb) ≠ 0)
    (hne1 : 1 - qb ≠ 0) (hne2 : (1 - qa) * (1 - qb) ≠ 0) :
    ((1 + qa) / (1 - qb) - (1 - qa) / (1 + qb)) / ((1 - qa) / (1 + qb)) = 2 * (qa + qb) / ((1 - qa) * (1 - qb)) := by
  field_simp
  ring

/-- With matched profiles, the derivative of the clearing time with respect to the coordinate qu is (qa − qb)/(1 + qb·qu)² at any qu > 0. -/
theorem matched_clearing_time_derivative_in_position (qa qb qu : ℝ) (hqa : 0 < qa) (hqb : 0 < qb) (hqu : 0 < qu) :
    deriv (fun qu ↦ (1 + qa * qu) / (1 + qb * qu)) qu = (qa - qb) / (1 + qb * qu) ^ 2 := by
  have hder : HasDerivAt (fun qu ↦ (1 + qa * qu) / (1 + qb * qu)) _ qu :=
    (((hasDerivAt_id' _).const_mul qa).const_add 1).fun_div (((hasDerivAt_id' _).const_mul qb).const_add 1) (by positivity)
  rw [hder.deriv]
  ring

/-- With matched profiles, the clearing time at the edge minus that at the center equals 2(qa − qb)/(1 − qb²). -/
theorem matched_edge_minus_center_clearing_time (qa qb : ℝ) (hqa : 0 < qa) (hqb : 0 < qb) (hne : 1 - qb ≠ 0) (hne1 : 1 - qb ^ 2 ≠ 0) :
    (1 + qa) / (1 + qb) - (1 - qa) / (1 - qb) = 2 * (qa - qb) / (1 - qb ^ 2) := by
  field_simp
  ring

/-- When the polish stops as the thick, slow site clears, the overpolish depth of the thin, fast site is 2(qa + qb)/(1 − qb). -/
theorem thin_fast_site_overpolish_depth (qa qb : ℝ) (hqa : 0 < qa) (hqb : 0 < qb) (hne : 1 - qb ≠ 0) :
    (1 + qb) * (1 + qa) / (1 - qb) - (1 - qa) = 2 * (qa + qb) / (1 - qb) := by
  field_simp
  ring

/-- At fixed qb, the derivative of the thin, fast site's overpolish depth 2(qa + qb)/(1 − qb) with respect to the thickness half-range qa is 2/(1 − qb). -/
theorem overpolish_depth_derivative_in_thickness_half_range (qa qb : ℝ) (hqa : 0 < qa) (hqb : 0 < qb) (hne : 1 - qb ≠ 0) :
    deriv (fun qa ↦ 2 * (qa + qb) / (1 - qb)) qa = 2 / (1 - qb) := by
  have hder : HasDerivAt (fun qa ↦ 2 * (qa + qb) / (1 - qb)) _ qa :=
    (((hasDerivAt_id' _).add_const qb).const_mul 2).div_const (1 - qb)
  rw [hder.deriv]
  ring

/-- At fixed qa, the derivative of the thin, fast site's overpolish depth 2(qa + qb)/(1 − qb) with respect to the rate half-range qb is 2(1 + qa)/(1 − qb)². -/
theorem overpolish_depth_derivative_in_rate_half_range (qa qb : ℝ) (hqa : 0 < qa) (hqb : 0 < qb) (hne : 1 - qb ≠ 0) (hne1 : (1 - qb) ^ 2 ≠ 0) :
    deriv (fun qb ↦ 2 * (qa + qb) / (1 - qb)) qb = 2 * (1 + qa) / (1 - qb) ^ 2 := by
  have hder : HasDerivAt (fun qb ↦ 2 * (qa + qb) / (1 - qb)) _ qb :=
    (((hasDerivAt_id' _).const_add qa).const_mul 2).fun_div ((hasDerivAt_id' _).const_sub 1) hne
  rw [hder.deriv]
  ring

/-- With matched profiles, the blanket removal at the edge up to the moment the center clears, minus the edge's initial oxide thickness, equals 2(qb − qa)/(1 − qb). For qb ≥ qa this is the edge's overpolish depth at that moment. -/
theorem matched_edge_depth_when_center_clears (qa qb : ℝ) (hqa : 0 < qa) (hqb : 0 < qb) (hne : 1 - qb ≠ 0) :
    (1 + qb) * (1 - qa) / (1 - qb) - (1 + qa) = 2 * (qb - qa) / (1 - qb) := by
  field_simp
  ring

/-- When a wafer with matched profiles is polished until the latest admissible clearing time (1 + qa)/(1 − qb), the overpolish depth at its edge is 2·qb·(1 + qa)/(1 − qb). -/
theorem matched_edge_depth_at_latest_admissible_clearing (qa qb : ℝ) (hqa : 0 < qa) (hqb : 0 < qb) (hne : 1 - qb ≠ 0) :
    (1 + qb) * (1 + qa) / (1 - qb) - (1 + qa) = 2 * qb * (1 + qa) / (1 - qb) := by
  field_simp
  ring

end WorstCaseOverpolishFromThicknessAnd
